import Mathlib

/-!
# Iron gettering from a silicon wafer by an aluminium-silicon melt

A silicon wafer containing trace iron is in equilibrium with an Al-Si melt formed from an aluminium layer on its face. The remaining solid is silicon without aluminium, no atoms leave the stack, and all the iron is dissolved, dilute, in the solid or the melt. Amounts are numbers of atoms per wafer area, with iron neglected in the sizes of the phases.

w is the silicon in the initial wafer, a the aluminium, and x the silicon mole fraction of the melt. lx is the aluminium plus silicon in the melt, and wx the silicon that remains solid. q is the segregation coefficient: iron atoms per host atom in the melt divided by the same ratio in the solid. phx is the fraction of the iron that stays in the solid, written in the initial amounts. f is a chosen value of this fraction, and ax the aluminium amount calculated for it.
-/

open Real

namespace IronGetteringFromASiliconWafer

/-- The melt's share of all aluminium and silicon atoms equals the difference in silicon mole fraction between pure silicon and the whole stack, divided by the difference between pure silicon and the melt. -/
theorem melt_share_eq_lever_rule (x a w : ℝ) (hx : 0 < x) (ha : 0 < a) (hw : 0 < w) (hne : 1 - x ≠ 0) :
    a / (1 - x) / (a + w) = (1 - w / (a + w)) / (1 - x) := by
  field_simp
  ring

/-- With the sizes of the melt and the remaining solid given by the atom balances, the retained iron fraction 1/(1 + q·lx/wx) equals ((1 − x)·w − x·a)/((1 − x)·w − x·a + q·a). -/
theorem retained_iron_fraction_in_initial_amounts (x a w q lx phx wx : ℝ) (hx : 0 < x) (ha : 0 < a) (hw : 0 < w) (hq : 0 < q)
    (hne : 1 - x ≠ 0) (hne1 : (1 - x) * w - x * a + q * a ≠ 0) (hne2 : 1 + q * lx / wx ≠ 0)
    (hne3 : wx ≠ 0) (elx : lx = a / (1 - x))
    (ephx : phx = ((1 - x) * w - x * a) / ((1 - x) * w - x * a + q * a))
    (ewx : wx = w - a * x / (1 - x)) :
    1 / (1 + q * lx / wx) = phx := by
  subst ewx ephx elx
  grind

/-- For the aluminium amount (1 − f)·(1 − x)·w/(f·q + (1 − f)·x), the formula for the retained iron fraction in the initial amounts gives the chosen value f. -/
theorem retained_iron_fraction_eq_target_of_aluminium_amount (x f w q ax : ℝ) (hx : 0 < x) (hf : 0 < f) (hw : 0 < w) (hq : 0 < q)
    (hne : f * q + (1 - f) * x ≠ 0) (hne1 : (1 - x) * w - x * ax + q * ax ≠ 0)
    (eax : ax = (1 - f) * (1 - x) * w / (f * q + (1 - f) * x)) :
    ((1 - x) * w - x * ax) / ((1 - x) * w - x * ax + q * ax) = f := by
  subst eax
  grind

end IronGetteringFromASiliconWafer
